import Mathlib

/-!
# Sensitivity of capacitance parameters to the harmonic currents of an off-state shunt stack

A series stack of N identical off devices, each with differential capacitance NC₀(1 + c₂v²), is driven by a voltage V cos ωt that divides equally. The current is −I₁ sin ωt − I₃ sin 3ωt, with I₁ = ωC₀V(1 + ε), I₃ = ωC₀Vε and ε = c₂V²/(4N²). Inverting gives C₀ = (I₁ − I₃)/(ωV) and c₂ = 4N²I₃/(V²(I₁ − I₃)).

In the theorems, x1 is the fundamental amplitude I₁ and x3 is the third-harmonic amplitude I₃, taken positive and unequal. Thus x1 − x3 is ωC₀V and x3/(x1 − x3) is ε. At fixed N, V and ω these are proportional to C₀ and c₂ respectively. The logarithmic derivative of f with respect to x, x(∂f/∂x)/f, is the first-order factor by which a relative error in x passes into f.
-/

open Real

namespace SensitivityOfCapacitanceParametersToThe

/-- At fixed I₁, the ratio ε = I₃/(I₁ − I₃), which is proportional to c₂, has logarithmic derivative 1 + ε with respect to I₃. -/
theorem c2_log_derivative_wrt_third_harmonic (x1 x3 : ℝ) (hx1 : 0 < x1) (hx3 : 0 < x3) (hne : x3 / (x1 - x3) ≠ 0) (hne1 : x1 - x3 ≠ 0) :
    x3 * deriv (fun x3 ↦ x3 / (x1 - x3)) x3 / (x3 / (x1 - x3)) = 1 + x3 / (x1 - x3) := by
  have hder : HasDerivAt (fun x3 ↦ x3 / (x1 - x3)) _ x3 :=
    (hasDerivAt_id' _).fun_div ((hasDerivAt_id' _).const_sub x1) hne1
  rw [hder.deriv]
  field_simp
  ring

/-- At fixed I₃, the ratio ε = I₃/(I₁ − I₃), which is proportional to c₂, has logarithmic derivative −(1 + ε) with respect to I₁. -/
theorem c2_log_derivative_wrt_fundamental (x1 x3 : ℝ) (hx1 : 0 < x1) (hx3 : 0 < x3) (hne : x3 / (x1 - x3) ≠ 0) (hne1 : x1 - x3 ≠ 0) :
    x1 * deriv (fun x1 ↦ x3 / (x1 - x3)) x1 / (x3 / (x1 - x3)) = -(1 + x3 / (x1 - x3)) := by
  have hder : HasDerivAt (fun x1 ↦ x3 / (x1 - x3)) _ x1 :=
    (hasDerivAt_const _ x3).fun_div ((hasDerivAt_id' _).sub_const x3) hne1
  rw [hder.deriv]
  field_simp
  ring

/-- At fixed I₁, the difference I₁ − I₃, which is proportional to C₀, has logarithmic derivative −I₃/(I₁ − I₃) = −ε with respect to I₃. -/
theorem c0_log_derivative_wrt_third_harmonic (x1 x3 : ℝ) (hx1 : 0 < x1) (hx3 : 0 < x3) (hne : x1 - x3 ≠ 0) :
    x3 * deriv (fun x3 ↦ x1 - x3) x3 / (x1 - x3) = (-x3) / (x1 - x3) := by
  have hder : HasDerivAt (fun x3 ↦ x1 - x3) _ x3 :=
    (hasDerivAt_id' _).const_sub x1
  rw [hder.deriv]
  ring

end SensitivityOfCapacitanceParametersToThe
